import Mathlib

/-!
# Cathodic protection of a buried pipe between two rectifiers

A coated steel pipe lies in soil and is connected to one rectifier at x = 0 and another at x = 2 * L, so L is half their spacing. The shift is the amount by which the steel potential, measured against the distant soil, is more negative than its natural value. The state is steady, and the soil potential and the natural value are uniform along the pipe. The pipe wall obeys Ohm's law with constant resistance r per unit length. The current entering the steel per unit length is g times the local shift, where g is the constant leakage conductance per unit length. E0 is the shift held at x = 0. The rectifier at x = 2 * L holds either the same shift E0 or a different one, E1. In a further case it is disconnected, and the pipe ends there at an isolating joint. √(r * g) is the attenuation constant, an inverse length.
-/

open Real

namespace CathodicProtectionOfABuriedPipe

/-- The shift profile for two equal rectifier settings, E0 cosh(√(rg)(L − x))/cosh(√(rg)L), has the value E0 at the left connection, x = 0. -/
theorem equal_settings_shift_at_left_connection (L r g E0 : ℝ) (hL : 0 < L) (hr : 0 < r) (hg : 0 < g) (hE0 : 0 < E0) :
    E0 * cosh (√(r * g) * (L - 0)) / cosh (√(r * g) * L) = E0 := by
  field_simp
  ring

/-- The shift profile for two equal rectifier settings has the value E0 at the right connection, x = 2L. -/
theorem equal_settings_shift_at_right_connection (L r g E0 : ℝ) (hL : 0 < L) (hr : 0 < r) (hg : 0 < g) (hE0 : 0 < E0) :
    E0 * cosh (√(r * g) * (L - 2 * L)) / cosh (√(r * g) * L) = E0 := by
  simp only [Real.sinh_eq, Real.cosh_eq, Real.tanh_eq_sinh_div_cosh]
  field_simp
  ring

/-- The shift profile for the rectifier settings E0 on the left and E1 on the right has the value E0 at the left connection, x = 0. -/
theorem two_settings_shift_at_left_connection (L r g E0 E1 : ℝ) (hL : 0 < L) (hr : 0 < r) (hg : 0 < g) (hE0 : 0 < E0) (hE1 : 0 < E1) :
    (E0 + E1) / 2 * cosh (√(r * g) * (L - 0)) / cosh (√(r * g) * L) + (E0 - E1) / 2 * sinh (√(r * g) * (L - 0)) / sinh (√(r * g) * L) = E0 := by
  field_simp
  ring

/-- The shift profile for a pipe fed only from the left, E0 cosh(√(rg)(2L − x))/cosh(2√(rg)L), has zero slope at the isolating joint, x = 2L. -/
theorem shift_slope_zero_at_isolating_joint (L r g E0 : ℝ) (hL : 0 < L) (hr : 0 < r) (hg : 0 < g) (hE0 : 0 < E0) :
    deriv (fun x ↦ E0 * cosh (√(r * g) * (2 * L - x)) / cosh (2 * √(r * g) * L)) (2 * L) = 0 := by
  have hder : HasDerivAt (fun x ↦ E0 * cosh (√(r * g) * (2 * L - x)) / cosh (2 * √(r * g) * L)) _ (2 * L) :=
    ((((hasDerivAt_id' _).const_sub (2 * L)).const_mul (√(r * g))).cosh.const_mul E0).div_const (cosh (2 * √(r * g) * L))
  rw [hder.deriv]
  norm_num

end CathodicProtectionOfABuriedPipe
